import Mathlib

/-!
# Algebraic steps towards 2D_J + 3D_JK + 4D_K = 0 for planar symmetric tops

A symmetric top has angular momentum J and signed projection K on its axis z; X = J(J+1), P = X − K². Its quartic centrifugal energy is −(G1·P² + G2·PK² + G3·K⁴) = −(D_J·X² + D_JK·XK² + D_K·K⁴). Nup and Ndn are the squared matrix elements of two ladder steps (in units of ħ) from K to K+2 and K−2, respectively; their product formulas are hypotheses.

A planar top has equilibrium moments of inertia I_x = I_y = I and I_z = 2I. The symbols axx and ayy are the derivatives ∂I_xx/∂Q and ∂I_yy/∂Q at equilibrium along one mass-weighted normal coordinate Q of angular frequency ω. Planarity gives azz = ∂I_zz/∂Q = axx + ayy. This mode contributes −ħ⁴·aαα·aββ/(2ω²·I_α²·I_β²) to the distortion coefficient τ_ααββ. The theorems are algebraic steps towards the relation 2D_J + 3D_JK + 4D_K = 0 for the equilibrium constants.
-/

open Real

namespace AlgebraicStepsTowardsDJD

/-- Multiplying out G1·P² + G2·PK² + G3·K⁴ with P = X − K² gives the coefficients D_J = G1 of X², D_JK = G2 − 2·G1 of XK², and D_K = G1 − G2 + G3 of K⁴. -/
theorem quartic_energy_in_distortion_constants (K X G1 G2 G3 : ℝ) :
    G1 * (X - K ^ 2) ^ 2 + G2 * (X - K ^ 2) * K ^ 2 + G3 * K ^ 4 = G1 * X ^ 2 + (G2 - 2 * G1) * X * K ^ 2 + (G1 - G2 + G3) * K ^ 4 := by
  ring

/-- With D_J = G1, D_JK = G2 − 2·G1 and D_K = G1 − G2 + G3, the combination 2D_J + 3D_JK + 4D_K equals 4·G3 − G2. -/
theorem distortion_combination_eq_four_g3_sub_g2 (G1 G2 G3 : ℝ) :
    2 * G1 + 3 * (G2 - 2 * G1) + 4 * (G1 - G2 + G3) = 4 * G3 - G2 := by
  ring

/-- With azz = axx + ayy and I_z = 2I inserted, one mode's contribution to τ_xxzz + τ_yyzz is four times its contribution to τ_zzzz. The common factor ħ⁴/(ω²I⁴) is omitted from both sides. -/
theorem planar_mode_tau_xxzz_add_tau_yyzz_eq_four_tau_zzzz (axx ayy : ℝ) :
    (-(axx + ayy)) * (axx + ayy) / (2 * 4) = 4 * ((-(axx + ayy) ^ 2) / (2 * 16)) := by
  ring

/-- The squared matrix element for two ladder steps from K to K + 2, written with J(J+1) = P + K², equals (P − K)[P + 1 − 3(1 + K)]. -/
theorem double_raising_squared_element_factored (P K Nup : ℝ) (eNup : Nup = (P + K ^ 2 - K * (K + 1)) * (P + K ^ 2 - (K + 1) * (K + 2))) :
    Nup = (P - K) * (P + 1 - 3 * (1 + K)) := by
  subst eNup
  ring

/-- The squared matrix element for two ladder steps from K to K − 2, written with J(J+1) = P + K², equals (P + K)[P + 1 − 3(1 − K)]. -/
theorem double_lowering_squared_element_factored (P K Ndn : ℝ) (eNdn : Ndn = (P + K ^ 2 - K * (K - 1)) * (P + K ^ 2 - (K - 1) * (K - 2))) :
    Ndn = (P + K) * (P + 1 - 3 * (1 - K)) := by
  subst eNdn
  ring

/-- The squared matrix elements from K to K + 2 and from K to K − 2 add up to 2P² − 4P + 6K². -/
theorem sum_of_double_ladder_squared_elements (P K Ndn Nup : ℝ)
    (eNdn : Ndn = (P + K ^ 2 - K * (K - 1)) * (P + K ^ 2 - (K - 1) * (K - 2)))
    (eNup : Nup = (P + K ^ 2 - K * (K + 1)) * (P + K ^ 2 - (K + 1) * (K + 2))) :
    Nup + Ndn = 2 * P ^ 2 - 4 * P + 6 * K ^ 2 := by
  subst eNup eNdn
  ring

/-- The squared matrix element from K to K + 2 minus that from K to K − 2 equals 4(1 − 2P)K. -/
theorem difference_of_double_ladder_squared_elements (P K Ndn Nup : ℝ)
    (eNdn : Ndn = (P + K ^ 2 - K * (K - 1)) * (P + K ^ 2 - (K - 1) * (K - 2)))
    (eNup : Nup = (P + K ^ 2 - K * (K + 1)) * (P + K ^ 2 - (K + 1) * (K + 2))) :
    Nup - Ndn = 4 * (1 - 2 * P) * K := by
  subst eNup eNdn
  ring

end AlgebraicStepsTowardsDJD
